import Mathlib

/-!
# Adatom density and second-layer nucleation rate on an Ag(111) island

In a model of Ag(111) growth, atoms land at flux Fs on a circular island of radius Rs and diffuse on its top with coefficient Ds. The unit of length is the square root of the area per site, and r is the distance from the island's centre. The length ls describes the edge barrier: adatoms of density n at the rim descend at the rate (Ds/ls)·n per unit edge length. Rs, Ds, ls and Fs are positive.

The stationary adatom density is taken as n(r) = Fs·Rs·ls/(2Ds) + Fs·(Rs² − r²)/(4Ds). Atoms land on the top at the rate a = π·Rs²·Fs. For a strong barrier (Rs ≪ ls), their mean residence time is τ = Rs·ls/(2Ds). Two adatoms on one top are assumed to meet and form a stable dimer before either descends. For independent landings with aτ ≪ 1, the second-layer nucleation rate is then a²τ.
-/

open Real

namespace AdatomDensityAndSecondLayerNucleation

/-- For the density n(r), the outward diffusion current −Ds·dn/dr at the rim r = Rs equals the descent rate per unit edge length, (Ds/ls)·n(Rs). -/
theorem adatom_density_satisfies_rim_condition (Rs Ds ls Fs : ℝ) (hRs : 0 < Rs) (hDs : 0 < Ds) (hls : 0 < ls) (hFs : 0 < Fs) :
    (-Ds) * deriv (fun r ↦ Fs * Rs * ls / (2 * Ds) + Fs * (Rs ^ 2 - r ^ 2) / (4 * Ds)) Rs = Ds / ls * (Fs * Rs * ls / (2 * Ds) + Fs * (Rs ^ 2 - Rs ^ 2) / (4 * Ds)) := by
  have hder : HasDerivAt (fun r ↦ Fs * Rs * ls / (2 * Ds) + Fs * (Rs ^ 2 - r ^ 2) / (4 * Ds)) _ Rs :=
    (((((hasDerivAt_id' _).fun_pow 2).const_sub (Rs ^ 2)).const_mul Fs).div_const (4 * Ds)).const_add (Fs * Rs * ls / (2 * Ds))
  rw [hder.deriv]
  field_simp
  ring

/-- With the landing rate a = π·Rs²·Fs and the residence time τ = Rs·ls/(2Ds), the nucleation rate a²τ equals π²·Fs²·ls·Rs⁵/(2Ds). -/
theorem nucleation_rate_eq_fifth_power_of_radius (Rs Ds ls Fs : ℝ) (hRs : 0 < Rs) (hDs : 0 < Ds) (hls : 0 < ls) (hFs : 0 < Fs) :
    (π * Rs ^ 2 * Fs) ^ 2 * Rs * ls / (2 * Ds) = π ^ 2 * Fs ^ 2 * ls * Rs ^ 5 / (2 * Ds) := by
  ring

end AdatomDensityAndSecondLayerNucleation
